import Mathlib

/-!
# Radial densities and moments of a Dirac electron in a Coulomb field

A Dirac electron (mass m, energy En, ħ=c=1) with angular quantum number kap has potential energy −mus/r, where mus = Zα. Its radial functions g, f have r-derivatives dg, df; the radial equations are premises. gd, fd, Ed are the mus-derivatives of g, f, En; dgd, dfd are the r-derivatives of gd, fd. Further, es = En/m, ets = √(1−es²), Ns = mus/ets.

Aₚ, Bₚ, Cₚ are the r-integrals of rᵖ times g²+f², g²−f², gf. Write g = K√(1+es)(u+v), f = K√(1−es)(u−v), x = 2m·ets·r, ρ = K²/(2m·ets)ᵖ⁺¹, with normalisation constant K. Sp, Dp, Wp are the x-integrals of xᵖ times u²+v², u²−v², uv; Sp1, Dp1 are Sp, Dp at order p+1. As = Aₚ/ρ and Bs = Bₚ/ρ. The formulas for As, Bs, Sp1, Dp1, Wp are premises. The theorems take kap, g, f, En, es, p, Dp positive.
-/

open Real

namespace RadialDensitiesAndMomentsOfA

/-- By the radial Dirac equations, the derivative 2g·dg + 2f·df of the radial probability density g² + f² equals −2·kap·(g² − f²)/r + 4m·gf. -/
theorem radial_density_derivative (g f r m En kap mus df dg : ℝ) (hg : 0 < g) (hf : 0 < f) (hr : 0 < r) (hm : 0 < m)
    (hEn : 0 < En) (hkap : 0 < kap) (hmus : 0 < mus)
    (edf : df = kap * f / r - (En - m + mus / r) * g)
    (edg : dg = (-kap) * g / r + (En + m + mus / r) * f) :
    2 * g * dg + 2 * f * df = (-2) * kap * (g ^ 2 - f ^ 2) / r + 4 * m * g * f := by
  subst edg edf
  ring

/-- By the radial Dirac equations, the derivative 2g·dg − 2f·df of g² − f² equals −2·kap·(g² + f²)/r + 4(En + mus/r)·gf. -/
theorem density_difference_derivative (g f r m En kap mus df dg : ℝ) (hg : 0 < g) (hf : 0 < f) (hr : 0 < r) (hm : 0 < m)
    (hEn : 0 < En) (hkap : 0 < kap) (hmus : 0 < mus)
    (edf : df = kap * f / r - (En - m + mus / r) * g)
    (edg : dg = (-kap) * g / r + (En + m + mus / r) * f) :
    2 * g * dg - 2 * f * df = (-2) * kap * (g ^ 2 + f ^ 2) / r + 4 * (En + mus / r) * g * f := by
  subst edg edf
  ring

/-- By the radial Dirac equations, the derivative dg·f + g·df of the product gf equals m(g² + f²) − (En + mus/r)(g² − f²). -/
theorem overlap_density_derivative (g f r m En kap mus df dg : ℝ) (hg : 0 < g) (hf : 0 < f) (hr : 0 < r) (hm : 0 < m)
    (hEn : 0 < En) (hkap : 0 < kap) (hmus : 0 < mus)
    (edf : df = kap * f / r - (En - m + mus / r) * g)
    (edg : dg = (-kap) * g / r + (En + m + mus / r) * f) :
    dg * f + g * df = m * (g ^ 2 + f ^ 2) - (En + mus / r) * (g ^ 2 - f ^ 2) := by
  subst edg edf
  ring

/-- The expression for the mean radius ⟨r⟩ = A₁ that the moment recurrences give with A₀ = 1, taken here as the left side, simplifies to [3·mus·es/(1 − es²) − kap(1 + kap·es)/mus]/(2m). -/
theorem mean_radius_expression_simplifies (m kap mus es : ℝ) (hm : 0 < m) (hkap : 0 < kap) (hmus : 0 < mus) (hes : 0 < es)
    (hne : 2 * (1 - es ^ 2) ≠ 0) (hne1 : 1 - es ^ 2 ≠ 0) :
    ((2 + 2 * kap * es) * (mus * es - kap * (1 - es ^ 2) / (2 * mus)) / m - mus * es * (2 * kap * es - 1) / m) / (2 * (1 - es ^ 2)) = (3 * mus * es / (1 - es ^ 2) - kap * (1 + kap * es) / mus) / (2 * m) := by
  field_simp
  ring

/-- Given the radial Dirac equations and their derivatives with respect to the coupling mus, the r-derivative of g·fd − f·gd, written out by the product rule, equals −(Ed + 1/r) times the radial probability density g² + f². -/
theorem local_hellmann_feynman_identity (g f r m En kap mus gd fd Ed df dfd dg dgd : ℝ) (hg : 0 < g) (hf : 0 < f) (hr : 0 < r)
    (hm : 0 < m) (hEn : 0 < En) (hkap : 0 < kap) (hmus : 0 < mus)
    (edf : df = kap * f / r - (En - m + mus / r) * g)
    (edfd : dfd = kap * fd / r - (En - m + mus / r) * gd - (Ed + 1 / r) * g)
    (edg : dg = (-kap) * g / r + (En + m + mus / r) * f)
    (edgd : dgd = (-kap) * gd / r + (En + m + mus / r) * fd + (Ed + 1 / r) * f) :
    dg * fd + g * dfd - df * gd - f * dgd = (-(Ed + 1 / r)) * (g ^ 2 + f ^ 2) := by
  subst edgd edg edfd edf
  ring

/-- The assumed formulas for As, Bs, Wp and Dp1 imply 2·kap·Bs − (p + 1)·As = 2·Dp1. With 2·Dp1 standing for 4m·Cₚ₊₁/ρ, this is the recurrence 2·kap·Bₚ − (p + 1)Aₚ = 4m·Cₚ₊₁ divided by ρ. -/
theorem scaled_hypervirial_recurrence_for_overlap_moment (kap es p Sp Dp Ns Wp As Bs Dp1 : ℝ) (hkap : 0 < kap) (hes : 0 < es) (hp : 0 < p)
    (hSp : 0 < Sp) (hDp : 0 < Dp) (hNs : 0 < Ns) (eWp : Wp = (kap * Sp - Ns * Dp) / (p + 1))
    (eAs : As = 2 * (Sp + 2 * es * Wp)) (eBs : Bs = 2 * (es * Sp + 2 * Wp))
    (eDp1 : Dp1 = 2 * es * Ns * Dp - (p + 1) * Sp + 4 * kap * Wp) :
    2 * kap * Bs - (p + 1) * As = 2 * Dp1 := by
  subst eDp1 eBs eAs eWp
  field_simp
  ring

/-- The assumed formulas for Bs, Wp and Sp1 imply Ns·ets·Bs − (p + 1)·ets·Dp = ets·Sp1. With ets·Dp standing for Cₚ/ρ and ets·Sp1 for (m·Aₚ₊₁ − En·Bₚ₊₁)/ρ, this is the recurrence mus·Bₚ − (p + 1)Cₚ = m·Aₚ₊₁ − En·Bₚ₊₁ divided by ρ. -/
theorem scaled_hypervirial_recurrence_for_density_moments (kap es p Sp Dp Ns Wp Bs Sp1 ets : ℝ) (hkap : 0 < kap) (hes : 0 < es) (hp : 0 < p)
    (hSp : 0 < Sp) (hDp : 0 < Dp) (hNs : 0 < Ns) (eWp : Wp = (kap * Sp - Ns * Dp) / (p + 1))
    (eBs : Bs = 2 * (es * Sp + 2 * Wp))
    (eSp1 : Sp1 = 2 * es * Ns * Sp - (p + 1) * Dp + 4 * Ns * Wp) (eets : ets = √(1 - es ^ 2)) :
    Ns * ets * Bs - (p + 1) * ets * Dp = ets * Sp1 := by
  subst eets eSp1 eBs eWp
  ring

end RadialDensitiesAndMomentsOfA
